import Mathlib

/-!
# Adsorption front in a packed bed with a Langmuir isotherm

A dilute gas adsorbs in an initially clean, isothermal packed bed with plug flow, a Langmuir isotherm (affinity K) and linear-driving-force uptake. Concentration x and loading y are relative to the feed concentration c₀ and its equilibrium loading q₀. The balance is ee·∂x/∂t + uu·∂x/∂z + B·∂y/∂t = 0, the uptake ∂y/∂t = kk·(ystar−y). Here z is position, t time, ee void fraction, uu superficial velocity, kk uptake coefficient, ystar relative equilibrium loading, and B = ρq₀/c₀, with ρ the solid mass per bed volume. Further, a = Kc₀ and s = 1/(1+a). In a constant-pattern front, y = x and rate = (dx/dt)/kk. Scaled time (th, thf) is kk·(t−ee·z/uu); scaled position (zt, ztf) is kk·B·z/uu. In the limit s → 0, xfar is the common value of x and y for zt ≥ 1, th ≥ zt−1.
-/

open Real

namespace AdsorptionFrontInAPackedBed

/-- The relative equilibrium loading ystar = x/(s + (1 − s)x) exceeds the relative concentration x by (1 − s)x(1 − x)/(s + (1 − s)x), the expression for rate in the constant pattern. -/
theorem equilibrium_loading_minus_concentration (x s rate ystar : ℝ) (hx : 0 < x) (hs : 0 < s) (hne : s + (1 - s) * x ≠ 0)
    (erate : rate = (1 - s) * x * (1 - x) / (s + (1 - s) * x))
    (eystar : ystar = x / (s + (1 - s) * x)) :
    ystar - x = rate := by
  subst eystar erate
  grind

/-- The fraction a/(1 + a) of the Langmuir capacity that is filled in equilibrium with the feed equals 1 − s, where s = 1/(1 + a). -/
theorem feed_coverage_eq_one_sub_isotherm_parameter (a : ℝ) (ha : 0 < a) :
    a / (1 + a) = 1 - 1 / (1 + a) := by
  field_simp
  ring

/-- The derivative of the scaled Langmuir isotherm x/(s + (1 − s)x) with respect to x is s/(s + (1 − s)x)². -/
theorem scaled_isotherm_slope (x s : ℝ) (hx : 0 < x) (hs : 0 < s) (hne : s + (1 - s) * x ≠ 0)
    (hne1 : (s + (1 - s) * x) ^ 2 ≠ 0) :
    deriv (fun x ↦ x / (s + (1 - s) * x)) x = s / (s + (1 - s) * x) ^ 2 := by
  have hder : HasDerivAt (fun x ↦ x / (s + (1 - s) * x)) _ x :=
    (hasDerivAt_id' _).fun_div (((hasDerivAt_id' _).const_mul (1 - s)).const_add s) hne
  rw [hder.deriv]
  ring

/-- With the constant-pattern expression for rate, (1 − s)/rate splits into the partial fractions s/x + 1/(1 − x). -/
theorem inverse_pattern_rate_partial_fractions (x s rate : ℝ) (hx : 0 < x) (hs : 0 < s) (hne : s + (1 - s) * x ≠ 0) (hne1 : rate ≠ 0)
    (hne2 : 1 - x ≠ 0) (erate : rate = (1 - s) * x * (1 - x) / (s + (1 - s) * x)) :
    (1 - s) / rate = s / x + 1 / (1 - x) := by
  subst erate
  grind

/-- For s = 1/(1 + a), the factor (1 + s)/(1 − s), which appears in the rise time from x = 1/10 to x = 9/10, equals 1 + 2/a. -/
theorem front_width_factor_in_terms_of_affinity (a : ℝ) (ha : 0 < a) (hne : 1 - 1 / (1 + a) ≠ 0) :
    (1 + 1 / (1 + a)) / (1 - 1 / (1 + a)) = 1 + 2 / a := by
  grind

/-- For the particular test profiles x = thf²·ztf and y = thf·ztf², the left side of the material balance in z and t equals kk·B·(thf² + ztf²), which is kk·B·(∂x/∂ztf + ∂y/∂thf) for these profiles. -/
theorem balance_in_scaled_variables_for_test_profiles (kk uu ee B z t thf ztf : ℝ) (hkk : 0 < kk) (huu : 0 < uu) (hee : 0 < ee) (hB : 0 < B)
    (hz : 0 < z) (ht : 0 < t) (ethf : thf = kk * (t - ee * z / uu))
    (eztf : ztf = kk * B * z / uu) :
    ee * deriv (fun t ↦ (kk * (t - ee * z / uu)) ^ 2 * (kk * B * z / uu)) t + uu * deriv (fun z ↦ (kk * (t - ee * z / uu)) ^ 2 * (kk * B * z / uu)) z + B * deriv (fun t ↦ kk * (t - ee * z / uu) * (kk * B * z / uu) ^ 2) t = kk * B * (thf ^ 2 + ztf ^ 2) := by
  subst eztf ethf
  have hder1 : HasDerivAt (fun t ↦ (kk * (t - ee * z / uu)) ^ 2 * (kk * B * z / uu)) _ t :=
    ((((hasDerivAt_id' _).sub_const (ee * z / uu)).const_mul kk).fun_pow 2).mul_const (kk * B * z / uu)
  have hder2 : HasDerivAt (fun z ↦ (kk * (t - ee * z / uu)) ^ 2 * (kk * B * z / uu)) _ z :=
    ((((((hasDerivAt_id' _).const_mul ee).div_const uu).const_sub t).const_mul kk).fun_pow 2).fun_mul (((hasDerivAt_id' _).const_mul (kk * B)).div_const uu)
  have hder3 : HasDerivAt (fun t ↦ kk * (t - ee * z / uu) * (kk * B * z / uu) ^ 2) _ t :=
    (((hasDerivAt_id' _).sub_const (ee * z / uu)).const_mul kk).mul_const ((kk * B * z / uu) ^ 2)
  rw [hder1.deriv, hder2.deriv, hder3.deriv]
  field_simp
  ring

/-- The profiles x = 1 − zt·exp(−th) and y = 1 − exp(−th), which describe the region near the inlet in the limit s → 0, satisfy the scaled balance ∂x/∂zt = −∂y/∂th. -/
theorem inlet_profiles_satisfy_scaled_balance (th zt : ℝ) (hth : 0 < th) (hzt : 0 < zt) :
    deriv (fun zt ↦ 1 - zt * exp (-th)) zt = -deriv (fun th ↦ 1 - exp (-th)) th := by
  have hder1 : HasDerivAt (fun zt ↦ 1 - zt * exp (-th)) _ zt :=
    ((hasDerivAt_id' _).mul_const (exp (-th))).const_sub 1
  have hder2 : HasDerivAt (fun th ↦ 1 - exp (-th)) _ th :=
    (hasDerivAt_id' _).fun_neg.exp.const_sub 1
  rw [hder1.deriv, hder2.deriv]
  ring

/-- The downstream profile x = y = 1 − exp(−(th − zt + 1)) satisfies the scaled balance ∂x/∂zt = −∂y/∂th. -/
theorem downstream_profile_satisfies_scaled_balance (th zt : ℝ) (hth : 0 < th) (hzt : 0 < zt) :
    deriv (fun zt ↦ 1 - exp (-(th - zt + 1))) zt = -deriv (fun th ↦ 1 - exp (-(th - zt + 1))) th := by
  have hder1 : HasDerivAt (fun zt ↦ 1 - exp (-(th - zt + 1))) _ zt :=
    (((hasDerivAt_id' _).const_sub th).add_const 1).fun_neg.exp.const_sub 1
  have hder2 : HasDerivAt (fun th ↦ 1 - exp (-(th - zt + 1))) _ th :=
    (((hasDerivAt_id' _).sub_const zt).add_const 1).fun_neg.exp.const_sub 1
  rw [hder1.deriv, hder2.deriv]
  ring

/-- The derivative of xfar = 1 − exp(−(th − zt + 1)) with respect to th is 1 − xfar. This is the scaled uptake law with equilibrium loading ystar = 1. -/
theorem downstream_profile_satisfies_uptake_law (th zt xfar : ℝ) (hth : 0 < th) (hzt : 0 < zt) (exfar : xfar = 1 - exp (-(th - zt + 1))) :
    deriv (fun th ↦ 1 - exp (-(th - zt + 1))) th = 1 - xfar := by
  subst exfar
  have hder : HasDerivAt (fun th ↦ 1 - exp (-(th - zt + 1))) _ th :=
    (((hasDerivAt_id' _).sub_const zt).add_const 1).fun_neg.exp.const_sub 1
  rw [hder.deriv]
  ring

/-- Scaled time minus scaled position equals kk times the difference between t and z·(ee + B)/uu, the stoichiometric time for a bed of length z. -/
theorem scaled_time_minus_scaled_position (kk uu ee B z t thf ztf : ℝ) (hkk : 0 < kk) (huu : 0 < uu) (hee : 0 < ee) (hB : 0 < B)
    (hz : 0 < z) (ht : 0 < t) (ethf : thf = kk * (t - ee * z / uu))
    (eztf : ztf = kk * B * z / uu) :
    thf - ztf = kk * (t - z * (ee + B) / uu) := by
  subst eztf ethf
  ring

end AdsorptionFrontInAPackedBed
